# With a parity symmetry, the ground energy is even in the electric field and never above its field-free value, and a single-parity basis does not respond

Take two levels of an electron, of opposite parity, at energies −Δ and Δ, in atomic units, with Δ > 0. Let d be the matrix element between them of its position along the field, taken to be real. In a uniform electric field F the Hamiltonian is the matrix

H + FZ = [[−Δ, Fd], [Fd, Δ]],

and its lowest eigenvalue is

E(F) = −√(Δ² + F²d²).

This is even in F and never above E(0) = −Δ. Now keep only the first level as a basis. The Hamiltonian shrinks to the single number −Δ, and the field has disappeared. The parity P = diag(1, −1) is responsible: it commutes with H and anticommutes with Z, so Z connects only levels of opposite parity.

Now take any symmetric H and Z on a non-zero finite-dimensional complex inner product space, with a unitary P that commutes with H and anticommutes with Z. The ground energy is again even in F and never above E(0), and a basis of a single parity does not feel the field.

## States, energies and the field

```lean
import Mathlib

open scoped InnerProductSpace

namespace ParityPolarisation

noncomputable section

variable {V : Type*} [NormedAddCommGroup V] [InnerProductSpace ℂ V]
```

The last line introduces V, a complex inner product space whose vectors are the states. Below, ⟨u, v⟩ stands for Lean's `inner ℂ u v`, which is conjugate-linear in u and linear in v, as in Dirac notation.

```lean
/-- The real part of `⟨v, A v⟩`, the unnormalised expectation value of `A` in the state `v`. -/
def expect (A : V →ₗ[ℂ] V) (v : V) : ℝ := (inner ℂ v (A v)).re
```

The type `V →ₗ[ℂ] V` is that of linear operators on V. For an operator A and a vector v, `expect A v` is Re ⟨v, Av⟩. The vector need not be normalised, so the physical expectation value is this number divided by ‖v‖².

```lean
/-- The ground energy of `A`: the infimum of the Rayleigh quotient over non-zero vectors
of a non-zero finite-dimensional space. -/
def groundEnergy (A : V →ₗ[ℂ] V) : ℝ :=
  ⨅ x : {x : V // x ≠ 0}, expect A (x : V) / ‖(x : V)‖ ^ 2
```

The ground energy is defined variationally, with `⨅` denoting the infimum:

E₀(A) = inf over x ≠ 0 of Re ⟨x, Ax⟩ / ‖x‖².

That this is the lowest eigenvalue is proved further down.

```lean
/-- The Hamiltonian `H + F Z` of a system in a uniform field `F`, where `Z` is minus the dipole
operator along the field. -/
def inField (H Z : V →ₗ[ℂ] V) (F : ℝ) : V →ₗ[ℂ] V := H + (F : ℂ) • Z
```

`inField H Z F` is H + FZ, with F real and `•` denoting multiplication by a scalar. An electron has charge −1 in atomic units, so for it Z is the position along the field. From here on, E(F) means `groundEnergy (inField H Z F)`, and E(0) is the ground energy of H.

## What counts as a parity

```lean
/-- `P` preserves inner products, commutes with `H` and anticommutes with `Z`. -/
structure IsParity (P H Z : V →ₗ[ℂ] V) : Prop where
  inner_map : ∀ u v, inner ℂ (P u) (P v) = inner ℂ u v
  even : ∀ v, P (H v) = H (P v)
  odd : ∀ v, P (Z v) = -Z (P v)
```

`IsParity P H Z` bundles three conditions:

⟨Pu, Pv⟩ = ⟨u, v⟩,  PH = HP,  PZ = −ZP.

For an atom or a centrosymmetric molecule with its nuclei held fixed, P is inversion of the electrons' positions through the centre. It leaves the field-free Hamiltonian unchanged and reverses the dipole. In a finite basis this requires that inversion maps the space spanned by the basis into itself. A Hermitian unitary P is the textbook case, but neither Hermiticity nor P² = 1 is required.

## Three small identities and one symmetry

```lean
/-- The real part of the overlap of a vector with itself is its squared norm. -/
theorem re_inner_self (v : V) : (inner ℂ v v).re = ‖v‖ ^ 2 :=
  inner_self_eq_norm_sq (𝕜 := ℂ) v
```

This says Re ⟨v, v⟩ = ‖v‖², which Mathlib already knows.

```lean
/-- The expectation value of `H + F Z` in a fixed vector is linear in the field. -/
theorem expect_inField (H Z : V →ₗ[ℂ] V) (F : ℝ) (v : V) :
    expect (inField H Z F) v = expect H v + F * expect Z v := by
  simp only [expect, inField, LinearMap.add_apply, LinearMap.smul_apply, inner_add_right,
    inner_smul_right, Complex.add_re, Complex.re_ofReal_mul]
```

For a fixed vector the energy is a straight line in the field:

Re ⟨v, (H + FZ)v⟩ = Re ⟨v, Hv⟩ + F Re ⟨v, Zv⟩.

The tactic `simp only` expands the inner product with the listed rules.

```lean
/-- If `A v = E v` with `E` real, the expectation value of `A` in `v` is `E` times the
squared norm of `v`. -/
theorem expect_eigen {A : V →ₗ[ℂ] V} {v : V} {E : ℝ} (h : A v = (E : ℂ) • v) :
    expect A v = E * ‖v‖ ^ 2 := by
  rw [expect, h, inner_smul_right, Complex.re_ofReal_mul, re_inner_self]
```

If Av = Ev with E real, then Re ⟨v, Av⟩ = E‖v‖². In Lean, `h` is the name given to the assumption Av = Ev, and `rw` substitutes it.

```lean
/-- If `H` and `Z` are symmetric, so is the Hamiltonian in a real field. -/
theorem inField_symmetric {H Z : V →ₗ[ℂ] V} (hH : H.IsSymmetric) (hZ : Z.IsSymmetric)
    (F : ℝ) : (inField H Z F).IsSymmetric := by
  intro u v
  simp only [inField, LinearMap.add_apply, LinearMap.smul_apply, inner_add_left,
    inner_add_right, inner_smul_left, inner_smul_right, Complex.conj_ofReal, hH u v, hZ u v]
```

`IsSymmetric` means ⟨Au, v⟩ = ⟨u, Av⟩ for all u and v, which is Hermiticity in finite dimension. Since F is real, it passes through either side of the inner product unchanged, and H + FZ inherits the property.

## Same parity, no dipole matrix element

```lean
/-- With a parity symmetry, the Hamiltonian matrix element between two vectors with the same
parity eigenvalue `c` does not depend on the field. -/
theorem single_parity_matrix_element {P H Z : V →ₗ[ℂ] V} (hP : IsParity P H Z) {u v : V}
    {c : ℂ} (hu : P u = c • u) (hv : P v = c • v) (F : ℝ) :
    inner ℂ u (inField H Z F v) = inner ℂ u (H v) := by
  have h := hP.inner_map u (Z v)
  rw [hP.odd, hu, hv, map_smul, inner_neg_right, inner_smul_left, inner_smul_right] at h
  have hc := (Complex.normSq_eq_conj_mul_self (z := c)).symm
  -- the matrix element of Z equals minus |c|² times itself
  have h0 : ((1 + Complex.normSq c : ℝ) : ℂ) * inner ℂ u (Z v) = 0 := by
    push_cast
    linear_combination -h - inner ℂ u (Z v) * hc
  have hpos : 0 < 1 + Complex.normSq c := by linarith [Complex.normSq_nonneg c]
  have hz := (mul_eq_zero.mp h0).resolve_left (Complex.ofReal_ne_zero.mpr hpos.ne')
  simp only [inField, LinearMap.add_apply, LinearMap.smul_apply, inner_add_right,
    inner_smul_right, hz, mul_zero, add_zero]
```

Let Pu = cu and Pv = cv with the same number c. Then

⟨u, Zv⟩ = ⟨Pu, PZv⟩ = −⟨Pu, ZPv⟩ = −⟨cu, cZv⟩ = −|c|² ⟨u, Zv⟩.

Hence (1 + |c|²) ⟨u, Zv⟩ = 0. The bracket is positive, so ⟨u, Zv⟩ = 0 and

⟨u, (H + FZ)v⟩ = ⟨u, Hv⟩.

In the code, `h` starts as the first equality of the chain, and the `rw` line turns it into the rest. `linear_combination` rearranges it into `h0`, the product that vanishes, and `hz` is the vanishing matrix element.

Apply this to every pair of functions in a fixed basis of one parity. The whole Hamiltonian matrix is then independent of F, and so are the energies computed from it: the polarisability in that basis is zero. For a one-electron atom in a finite basis, this is what happens when every basis function is an s function centred on the nucleus. Adding p functions on the same centre, as polarisation functions, lets the field act.

## The infimum is the lowest eigenvalue

```lean
variable [FiniteDimensional ℂ V]

/-- The variational principle: the expectation value in any vector is at least the ground
energy times the squared norm. -/
theorem variational (A : V →ₗ[ℂ] V) (v : V) : groundEnergy A * ‖v‖ ^ 2 ≤ expect A v := by
  by_cases hv : v = 0
  · subst hv
    simp [expect]
  -- the Rayleigh quotient is bounded below by minus the operator norm
  have hb : BddBelow (Set.range fun x : {x : V // x ≠ 0} =>
      expect A (x : V) / ‖(x : V)‖ ^ 2) := by
    refine ⟨-‖LinearMap.toContinuousLinearMap A‖, ?_⟩
    rintro _ ⟨x, rfl⟩
    have hx : 0 < ‖(x : V)‖ ^ 2 := pow_pos (norm_pos_iff.mpr x.2) 2
    have h1 : |expect A (x : V)| ≤ ‖(x : V)‖ * ‖A x‖ :=
      (Complex.abs_re_le_norm _).trans (norm_inner_le_norm _ _)
    have h2 : ‖A x‖ ≤ ‖LinearMap.toContinuousLinearMap A‖ * ‖(x : V)‖ :=
      (LinearMap.toContinuousLinearMap A).le_opNorm x
    have h3 := neg_abs_le (expect A (x : V))
    refine (le_div_iff₀ hx).mpr ?_
    nlinarith [mul_le_mul_of_nonneg_left h2 (norm_nonneg (x : V))]
  have h : groundEnergy A ≤ expect A v / ‖v‖ ^ 2 := ciInf_le hb ⟨v, hv⟩
  exact (le_div_iff₀ (pow_pos (norm_pos_iff.mpr hv) 2)).mp h
```

From here V is finite-dimensional. The variational principle reads

E₀(A) ‖v‖² ≤ Re ⟨v, Av⟩.

For v = 0 both sides vanish. For v ≠ 0 it follows from the definition of an infimum, once the quotient is known to be bounded below. By the Cauchy–Schwarz inequality,

|Re ⟨x, Ax⟩| ≤ ‖x‖ ‖Ax‖ ≤ ‖A‖ ‖x‖²,

where ‖A‖ is the operator norm of A, so the quotient is at least −‖A‖. The steps `h1` and `h2` are these two inequalities, `hb` is the lower bound, and `ciInf_le` says that an infimum lies below each of its values.

```lean
variable [Nontrivial V]

/-- The ground energy of a symmetric operator on a non-zero finite-dimensional space is its
lowest eigenvalue. -/
theorem groundEnergy_isLeast {A : V →ₗ[ℂ] V} (hA : A.IsSymmetric) :
    IsLeast {E : ℝ | Module.End.HasEigenvalue A (E : ℂ)} (groundEnergy A) := by
  constructor
  · have e : groundEnergy A = ⨅ x : {x : V // x ≠ 0},
        RCLike.re (inner ℂ (A (x : V)) (x : V)) / ‖(x : V)‖ ^ 2 :=
      iInf_congr fun x => by rw [hA (x : V) (x : V)]; rfl
    change Module.End.HasEigenvalue A ((groundEnergy A : ℝ) : ℂ)
    rw [e]
    exact hA.hasEigenvalue_iInf_of_finiteDimensional
  · intro E hE
    obtain ⟨v, hv⟩ := Module.End.HasEigenvalue.exists_hasEigenvector hE
    have h := variational A v
    rw [expect_eigen hv.apply_eq_smul] at h
    exact le_of_mul_le_mul_right h (pow_pos (norm_pos_iff.mpr hv.2) 2)
```

`Nontrivial V` says that V contains a non-zero vector. `IsLeast` makes two statements about the real eigenvalues of A: E₀(A) is one of them, and none is smaller. A symmetric operator has only real eigenvalues, so none is left out.

For the first statement, the unit sphere is compact in finite dimension, so the infimum is attained at some unit vector v. Put B = A − E₀(A). Then ⟨x, Bx⟩ ≥ 0 for every x, and ⟨v, Bv⟩ = 0. For any vector w and real t,

0 ≤ ⟨v + tw, B(v + tw)⟩ = 2t Re ⟨w, Bv⟩ + t² ⟨w, Bw⟩.

This can hold for small t of both signs only if Re ⟨w, Bv⟩ = 0. Choosing w = Bv gives Bv = 0, so v is an eigenvector. Lean takes this half from Mathlib's `hasEigenvalue_iInf_of_finiteDimensional`, after symmetry has moved A to the other side of the inner product.

For the second, let Av = Ev with v ≠ 0. The variational principle gives E₀(A)‖v‖² ≤ E‖v‖², and dividing by ‖v‖² gives E₀(A) ≤ E.

## Reversing the field

```lean
/-- For symmetric `H` and `Z` with a parity symmetry, reversing the field leaves the ground
energy unchanged. -/
theorem groundEnergy_even {P H Z : V →ₗ[ℂ] V} (hH : H.IsSymmetric) (hZ : Z.IsSymmetric)
    (hP : IsParity P H Z) (F : ℝ) :
    groundEnergy (inField H Z (-F)) = groundEnergy (inField H Z F) := by
  have key : ∀ G : ℝ, groundEnergy (inField H Z (-G)) ≤ groundEnergy (inField H Z G) := by
    intro G
    obtain ⟨v, hv⟩ := Module.End.HasEigenvalue.exists_hasEigenvector
      (groundEnergy_isLeast (inField_symmetric hH hZ G)).1
    -- the reflected ground state is a trial state in the reversed field
    have h := variational (inField H Z (-G)) (P v)
    have hn : ‖P v‖ ^ 2 = ‖v‖ ^ 2 := by
      rw [← re_inner_self, hP.inner_map, re_inner_self]
    have h1 : expect H (P v) = expect H v := by
      rw [expect, ← hP.even, hP.inner_map, expect]
    have h2 : expect Z (P v) = -expect Z v := by
      have hz : Z (P v) = -P (Z v) := by rw [hP.odd, neg_neg]
      rw [expect, hz, inner_neg_right, hP.inner_map, Complex.neg_re, expect]
    have h3 := expect_eigen hv.apply_eq_smul
    rw [expect_inField] at h h3
    rw [hn, h1, h2] at h
    exact le_of_mul_le_mul_right (by linarith) (pow_pos (norm_pos_iff.mpr hv.2) 2)
  refine le_antisymm (key F) ?_
  simpa only [neg_neg] using key (-F)
```

Let v be a ground state in the field G. Its mirror image Pv has the same norm, and

⟨Pv, HPv⟩ = ⟨Pv, PHv⟩ = ⟨v, Hv⟩,

⟨Pv, ZPv⟩ = −⟨Pv, PZv⟩ = −⟨v, Zv⟩.

Use Pv as a trial state in the field −G. The two minus signs cancel:

E(−G) ‖v‖² ≤ ⟨v, Hv⟩ + G ⟨v, Zv⟩ = E(G) ‖v‖².

So E(−G) ≤ E(G) for every G, which is the statement `key`. Taking G = F and then G = −F gives both inequalities, and `le_antisymm` joins them into E(−F) = E(F). The steps `hn`, `h1` and `h2` are the norm and the two expectation values of Pv.

## The ground energy is never above its field-free value

```lean
/-- For symmetric `H` and `Z` with a parity symmetry, the ground energy is even in the field
and never above its field-free value, while the expectation value in a state of definite
parity is independent of the field. -/
theorem parity_polarisation {P H Z : V →ₗ[ℂ] V} (hH : H.IsSymmetric) (hZ : Z.IsSymmetric)
    (hP : IsParity P H Z) (F : ℝ) :
    groundEnergy (inField H Z (-F)) = groundEnergy (inField H Z F) ∧
    groundEnergy (inField H Z F) ≤ groundEnergy H ∧
    ∀ (v : V) (c : ℂ), P v = c • v →
      inner ℂ v (inField H Z F v) = inner ℂ v (H v) := by
  have he := groundEnergy_even hH hZ hP F
  refine ⟨he, ?_, fun v c hv => single_parity_matrix_element hP hv hv F⟩
  obtain ⟨v, hv⟩ := Module.End.HasEigenvalue.exists_hasEigenvector
    (groundEnergy_isLeast hH).1
  -- average the variational bounds at F and -F
  have h1 := variational (inField H Z F) v
  have h2 := variational (inField H Z (-F)) v
  rw [expect_inField, expect_eigen hv.apply_eq_smul] at h1 h2
  rw [he] at h2
  exact le_of_mul_le_mul_right (by linarith) (pow_pos (norm_pos_iff.mpr hv.2) 2)
```

The conclusion has three parts, joined by `∧`: E(−F) = E(F); E(F) ≤ E(0); and ⟨v, (H + FZ)v⟩ = ⟨v, Hv⟩ whenever Pv = cv. The case Pv = v is c = 1.

The first and third parts are already available. For the second, let v be a ground state of H and use it as a trial state in both fields:

E(F) ‖v‖² ≤ E(0) ‖v‖² + F ⟨v, Zv⟩,

E(−F) ‖v‖² ≤ E(0) ‖v‖² − F ⟨v, Zv⟩.

Adding them removes the linear term. Since E(−F) = E(F), what remains is 2E(F)‖v‖² ≤ 2E(0)‖v‖², and therefore E(F) ≤ E(0). In Lean these bounds are `h1` and `h2`, and `linarith` does the addition.

The inequality is not strict: with Z = 0 the energy stays constant. Nor does the theorem say that E(F) is smooth. In the two-level system with Δ = 0 and d ≠ 0, E(F) = −|Fd| has a kink at F = 0, and no finite polarisability can be read off there.

## The two-level system meets the hypotheses

```lean
/-- The operator on the two-level state space given by a 2 × 2 matrix. -/
def twoLevel (M : Matrix (Fin 2) (Fin 2) ℂ) :
    EuclideanSpace ℂ (Fin 2) →ₗ[ℂ] EuclideanSpace ℂ (Fin 2) := Matrix.toEuclideanLin M
```

`twoLevel M` is the operator on ℂ², with its usual inner product, whose matrix is M. `Fin 2` is the index set {0, 1}, so Lean's level 0 is the first level of the opening example.

```lean
/-- Two levels at energies `-Δ` and `Δ`, of opposite parity and with a real matrix element `d` of
`Z` between them, satisfy the symmetry and parity hypotheses. -/
theorem parity_witness (Δ d : ℝ) :
    (twoLevel !![-(Δ : ℂ), 0; 0, (Δ : ℂ)]).IsSymmetric ∧
    (twoLevel !![0, (d : ℂ); (d : ℂ), 0]).IsSymmetric ∧
    IsParity (twoLevel !![1, 0; 0, -1]) (twoLevel !![-(Δ : ℂ), 0; 0, (Δ : ℂ)])
      (twoLevel !![0, (d : ℂ); (d : ℂ), 0]) := by
  have key : ∀ M v i, (twoLevel M v).ofLp i = M i 0 * v.ofLp 0 + M i 1 * v.ofLp 1 := by
    intro M v i
    change (Matrix.mulVec M v.ofLp) i = _
    simp [Matrix.mulVec, dotProduct, Fin.sum_univ_two]
  refine ⟨fun u v => ?_, fun u v => ?_, fun u v => ?_, fun v => ?_, fun v => ?_⟩
  · simp [PiLp.inner_apply, Fin.sum_univ_two, key]
    ring
  · simp [PiLp.inner_apply, Fin.sum_univ_two, key]
    ring
  · simp [PiLp.inner_apply, Fin.sum_univ_two, key]
  · ext i
    fin_cases i <;> simp [key]
  · ext i
    fin_cases i <;> simp [key]

end

end ParityPolarisation
```

For all real Δ and d, the matrices of the opening example satisfy every assumption made about H, Z and P. H and Z are real symmetric matrices, and P only changes the sign of the second component, which preserves inner products. P and H are both diagonal, so they commute. Finally,

PZ = [[0, d], [−d, 0]] = −ZP.

The auxiliary statement `key` writes out the components of a matrix acting on a vector. The five bullets then check the two symmetries and the three parity conditions, in that order; `fin_cases i` treats the two components separately.

```lean
#print axioms ParityPolarisation.parity_polarisation
```

```
'ParityPolarisation.parity_polarisation' depends on axioms: [propext, Classical.choice, Quot.sound]
```
